import Mathlib

/-!
# Koopmans and relaxed ionisation energies of a two-electron ion

Two electrons move around a fixed nucleus of charge Z and share one normalised 1s orbital proportional to exp(−z·r), where r is the distance from the nucleus. Atomic units are used. The exponent z > 0 is the one that minimises the energy of the two-electron ion, z = Z − sg, with the screening constant sg = 5/16; the nuclear charge therefore appears as z + sg. The following energies are taken as premises. Per electron, the kinetic energy is z²/2 and the nuclear attraction is −(z + sg)·z. The repulsion between the two electrons is 5z/8. The two-electron ion has the total energy −z², and the one-electron ion with its orbital relaxed has the energy −(z + sg)²/2.
-/

open Real

namespace KoopmansAndRelaxedIonisationEnergiesOf

/-- The negative of the orbital energy, which is the sum of the kinetic energy, the nuclear attraction and the electron repulsion 5z/8, equals z²/2 − sg·z. -/
theorem neg_orbital_energy_eq (z sg : ℝ) (hz : 0 < z) (esg : sg = 5 / 16) :
    -(z ^ 2 / 2 - (z + sg) * z + 5 * z / 8) = z ^ 2 / 2 - sg * z := by
  subst esg
  ring

/-- The frozen-orbital (Koopmans) ionisation energy z²/2 − (5/16)·z exceeds the relaxed ionisation energy z² − (z + sg)²/2 by sg²/2. -/
theorem koopmans_sub_relaxed_ionisation_energy (z sg : ℝ) (hz : 0 < z) (esg : sg = 5 / 16) :
    z ^ 2 / 2 - 5 / 16 * z - (z ^ 2 - (z + sg) ^ 2 / 2) = sg ^ 2 / 2 := by
  subst esg
  ring

end KoopmansAndRelaxedIonisationEnergiesOf
